import Mathlib

/-!
# The exchange hole of the uniform electron gas and its Bessel-function identities

A uniform electron gas, in the infinite-volume limit, is described by one Slater determinant of plane waves filling a Fermi sphere of radius k_σ for each spin σ. The total density n is dens, the polarisation (n↑ − n↓)/n is w, and the spin densities n_σ are n(1 ± w)/2. At separation s, y = k_σ s is dimensionless. J0 and J1 are the spherical Bessel functions j₀(y) = (sin y)/y and j₁(y) = (sin y − y cos y)/y². ff is f(y) = 3j₁(y)/y, the equal-spin density matrix divided by n_σ. The exchange hole, the deficit of like-spin density around an electron, is taken as n_x(s) = −(1/n) Σ_σ n_σ² f(k_σ s)². Its charge involves the integral of j₁², its Coulomb energy that of j₁²/y. All derivatives are with respect to y.
-/

open Real

namespace TheExchangeHoleOfTheUniform

/-- In the unpolarised gas, where both spins have density n/2, the exchange hole −2(n/2)² f(y)²/n equals −(9n/2)(j₁(y)/y)² for y > 0. -/
theorem unpolarised_exchange_hole_profile (y dens J1 ff : ℝ) (hy : 0 < y) (hdens : 0 < dens)
    (eJ1 : J1 = (sin y - y * cos y) / y ^ 2) (eff : ff = 3 * J1 / y) :
    (-2) * (dens / 2) ^ 2 * ff ^ 2 / dens = (-(9 * dens / 2)) * (J1 / y) ^ 2 := by
  subst eff eJ1
  field_simp
  ring

/-- With spin densities n(1 ± w)/2, the value of the hole at the electron itself, −(n↑² + n↓²)/n, equals −(n/2)(1 + w²). -/
theorem exchange_hole_depth_in_terms_of_polarisation (dens w : ℝ) (hdens : 0 < dens) :
    (-((dens * (1 + w) / 2) ^ 2 + (dens * (1 - w) / 2) ^ 2)) / dens = (-(dens / 2)) * (1 + w ^ 2) := by
  field_simp
  ring

/-- For y > 0, the derivative of the spherical Bessel function j₀ is −j₁. -/
theorem deriv_j0_eq_neg_j1 (y J1 : ℝ) (hy : 0 < y) (eJ1 : J1 = (sin y - y * cos y) / y ^ 2) :
    deriv (fun y ↦ sin y / y) y = -J1 := by
  subst eJ1
  have hder : HasDerivAt (fun y ↦ sin y / y) _ y :=
    (hasDerivAt_id' _).sin.fun_div (hasDerivAt_id' _) (by positivity)
  rw [hder.deriv]
  ring

/-- For y > 0, the derivative of the spherical Bessel function j₁ is j₀ − 2j₁/y. -/
theorem deriv_j1_eq_j0_sub_two_j1_div_y (y J0 J1 : ℝ) (hy : 0 < y) (eJ0 : J0 = sin y / y)
    (eJ1 : J1 = (sin y - y * cos y) / y ^ 2) :
    deriv (fun y ↦ (sin y - y * cos y) / y ^ 2) y = J0 - 2 * J1 / y := by
  subst eJ1 eJ0
  have hder : HasDerivAt (fun y ↦ (sin y - y * cos y) / y ^ 2) _ y :=
    ((hasDerivAt_id' _).sin.fun_sub ((hasDerivAt_id' _).fun_mul (hasDerivAt_id' _).cos)).fun_div ((hasDerivAt_id' _).fun_pow 2) (by positivity)
  rw [hder.deriv]
  field_simp
  ring

/-- For y > 0, the derivative of y(j₀² + j₁²) is j₀² − 3j₁². -/
theorem deriv_y_mul_sum_of_bessel_squares (y J0 J1 : ℝ) (hy : 0 < y) (eJ0 : J0 = sin y / y)
    (eJ1 : J1 = (sin y - y * cos y) / y ^ 2) :
    deriv (fun y ↦ y * ((sin y / y) ^ 2 + ((sin y - y * cos y) / y ^ 2) ^ 2)) y = J0 ^ 2 - 3 * J1 ^ 2 := by
  subst eJ1 eJ0
  have hder : HasDerivAt (fun y ↦ y * ((sin y / y) ^ 2 + ((sin y - y * cos y) / y ^ 2) ^ 2)) _ y :=
    (hasDerivAt_id' _).fun_mul ((((hasDerivAt_id' _).sin.fun_div (hasDerivAt_id' _) (by positivity)).fun_pow 2).fun_add ((((hasDerivAt_id' _).sin.fun_sub ((hasDerivAt_id' _).fun_mul (hasDerivAt_id' _).cos)).fun_div ((hasDerivAt_id' _).fun_pow 2) (by positivity)).fun_pow 2))
  rw [hder.deriv]
  grind

/-- For y > 0, the derivative of j₀² + j₁² is −4j₁²/y. -/
theorem deriv_sum_of_bessel_squares (y J1 : ℝ) (hy : 0 < y) (eJ1 : J1 = (sin y - y * cos y) / y ^ 2) :
    deriv (fun y ↦ (sin y / y) ^ 2 + ((sin y - y * cos y) / y ^ 2) ^ 2) y = (-4) * J1 ^ 2 / y := by
  subst eJ1
  have hder : HasDerivAt (fun y ↦ (sin y / y) ^ 2 + ((sin y - y * cos y) / y ^ 2) ^ 2) _ y :=
    (((hasDerivAt_id' _).sin.fun_div (hasDerivAt_id' _) (by positivity)).fun_pow 2).fun_add ((((hasDerivAt_id' _).sin.fun_sub ((hasDerivAt_id' _).fun_mul (hasDerivAt_id' _).cos)).fun_div ((hasDerivAt_id' _).fun_pow 2) (by positivity)).fun_pow 2)
  rw [hder.deriv]
  grind

/-- For y > 0, the derivative of 1 − j₀² − j₁² is 4j₁²/y, which is the integrand of one spin's exchange energy up to a constant factor. -/
theorem antiderivative_of_exchange_energy_integrand (y J1 : ℝ) (hy : 0 < y) (eJ1 : J1 = (sin y - y * cos y) / y ^ 2) :
    deriv (fun y ↦ 1 - (sin y / y) ^ 2 - ((sin y - y * cos y) / y ^ 2) ^ 2) y = 4 * J1 ^ 2 / y := by
  subst eJ1
  have hder : HasDerivAt (fun y ↦ 1 - (sin y / y) ^ 2 - ((sin y - y * cos y) / y ^ 2) ^ 2) _ y :=
    ((((hasDerivAt_id' _).sin.fun_div (hasDerivAt_id' _) (by positivity)).fun_pow 2).const_sub 1).fun_sub ((((hasDerivAt_id' _).sin.fun_sub ((hasDerivAt_id' _).fun_mul (hasDerivAt_id' _).cos)).fun_div ((hasDerivAt_id' _).fun_pow 2) (by positivity)).fun_pow 2)
  rw [hder.deriv]
  grind

end TheExchangeHoleOfTheUniform
